import Mathlib

/-!
# Oxygen flux and layer growth in the oxidation of TiN

Ozone converts the top of bare TiN into a planar TiO₂ film, and mobile oxygen must cross this oxide to reach the nitride.

In the continuum picture, x is the oxide thickness, y the depth below the gas side, D the diffusion coefficient of the mobile oxygen and cs its concentration at the gas side. The concentration falls linearly to zero at the buried interface, as cs·(1 − y/x).

In the layer picture, Nf is the number of oxide layers, interpolated smoothly between whole numbers. Growth from m to m + 1 layers takes the time m/K with a rate constant K, and the first layer forms in zero time. The symbol th is the product K·t of this constant and the exposure time t.
-/

open Real

namespace OxygenFluxAndLayerGrowthIn

/-- For the linear concentration profile, the diffusive oxygen flux −D·dc/dy equals D·cs/x. -/
theorem diffusive_flux_of_linear_profile (y x D cs : ℝ) (hy : 0 < y) (hx : 0 < x) (hD : 0 < D) (hcs : 0 < cs) :
    (-D) * deriv (fun y ↦ cs * (1 - y / x)) y = D * cs / x := by
  have hder : HasDerivAt (fun y ↦ cs * (1 - y / x)) _ y :=
    (((hasDerivAt_id' _).div_const x).const_sub 1).const_mul cs
  rw [hder.deriv]
  ring

/-- The layer number Nf = (1 + √(1 + 8·th))/2 satisfies the growth law Nf·(Nf − 1)/2 = th. -/
theorem layer_number_solves_growth_law (th Nf : ℝ) (hth : 0 < th) (eNf : Nf = (1 + √(1 + 8 * th)) / 2) :
    Nf * (Nf - 1) / 2 = th := by
  subst eNf
  grind

/-- The logarithmic derivative of the layer number, d ln Nf / d ln th, equals (Nf − 1)/(2·Nf − 1). -/
theorem log_derivative_of_layer_number (th Nf : ℝ) (hth : 0 < th) (hne : 2 * Nf - 1 ≠ 0) (eNf : Nf = (1 + √(1 + 8 * th)) / 2) :
    th * deriv (fun th ↦ log ((1 + √(1 + 8 * th)) / 2)) th = (Nf - 1) / (2 * Nf - 1) := by
  subst eNf
  have hder : HasDerivAt (fun th ↦ log ((1 + √(1 + 8 * th)) / 2)) _ th :=
    ((((((hasDerivAt_id' _).const_mul 8).const_add 1).sqrt (by positivity)).const_add 1).div_const 2).log (by positivity)
  rw [hder.deriv]
  grind

end OxygenFluxAndLayerGrowthIn
